import Mathlib

/-!
# Thermal shift of a microring resonance: linearization and critical point

Light absorbed at the surface of a silicon microring heats it and shifts its resonance to the red. One travelling-wave mode is coupled to one bus waveguide. The absorption is linear, the ring has a single temperature, the resonance shifts linearly with it, and the optical field follows it without delay. All shifts are counted positive towards the red, in units of half the full resonance linewidth. d is the detuning of the laser from the cold resonance, y is the thermal shift of the resonance, and p is the stationary thermal shift with the laser on the hot resonance, which is proportional to the input power. With the thermal relaxation time τ, the heat balance reads τ dy/dt = −y + p/(1 + (d − y)²). A stationary state satisfies y(1 + (d − y)²) = p.
-/

open Real

namespace ThermalShiftOfAMicroringResonance

/-- For positive d, y and p, the derivative of the heat-balance right-hand side −y + p/(1 + (d − y)²) with respect to the thermal shift y, at fixed d and p, is −1 + 2p(d − y)/(1 + (d − y)²)². -/
theorem deriv_heat_balance_wrt_thermal_shift (d y p : ℝ) (hd : 0 < d) (hy : 0 < y) (hp : 0 < p) (hne : 1 + (d - y) ^ 2 ≠ 0)
    (hne1 : (1 + (d - y) ^ 2) ^ 2 ≠ 0) :
    deriv (fun y ↦ (-y) + p / (1 + (d - y) ^ 2)) y = (-1) + 2 * p * (d - y) / (1 + (d - y) ^ 2) ^ 2 := by
  have hder : HasDerivAt (fun y ↦ (-y) + p / (1 + (d - y) ^ 2)) _ y :=
    (hasDerivAt_id' _).fun_neg.fun_add ((hasDerivAt_const _ p).fun_div ((((hasDerivAt_id' _).const_sub d).fun_pow 2).const_add 1) hne)
  rw [hder.deriv]
  ring

/-- At d = √3 and p = 8/(3√3), the difference y(1 + (d − y)²) − p, whose vanishing is the stationary condition, equals the cube (y − 2/√3)³ for every positive thermal shift y. -/
theorem stationary_cubic_eq_cube_at_critical_point (y : ℝ) (hy : 0 < y) :
    y * (1 + (√3 - y) ^ 2) - 8 / (3 * √3) = (y - 2 / √3) ^ 3 := by
  grind

end ThermalShiftOfAMicroringResonance
